import Mathlib

/-!
# Spreading of an exciton on a chain with white-noise dephasing

An exciton moves on an infinite chain of identical molecules, starting on site 0 at time zero. Neighbouring sites are coupled by a constant real energy J, and recombination is left out. White noise in the site energies damps every coherence between different sites at the rate Gs.

K is J/ħ, taken positive, and ts is the time. Ssym is the sum over all sites n of (2n + 1)·jₙ, where K·jₙ is the probability current from site n to site n + 1. K·Ssym is then the time derivative of the mean square displacement, with displacement measured in lattice spacings.
-/

open Real

namespace SpreadingOfAnExcitonOnA

/-- The expression Ssym = (4K/Gs)·(1 − exp(−Gs·ts)) for the weighted current sum has the time derivative 4K − Gs·Ssym at every positive time ts. -/
theorem weighted_current_sum_satisfies_rate_equation (K Gs ts Ssym : ℝ) (hK : 0 < K) (hGs : 0 < Gs) (hts : 0 < ts)
    (eSsym : Ssym = 4 * K / Gs * (1 - exp ((-Gs) * ts))) :
    deriv (fun ts ↦ 4 * K / Gs * (1 - exp ((-Gs) * ts))) ts = 4 * K - Gs * Ssym := by
  subst eSsym
  have hder : HasDerivAt (fun ts ↦ 4 * K / Gs * (1 - exp ((-Gs) * ts))) _ ts :=
    (((hasDerivAt_id' _).const_mul (-Gs)).exp.const_sub 1).const_mul (4 * K / Gs)
  rw [hder.deriv]
  field_simp
  ring

/-- At the time 1/Gs, the formula (4K²/Gs)·(t − (1 − exp(−Gs·t))/Gs) for the mean square displacement in squared lattice spacings gives (2K/Gs)²·exp(−1). -/
theorem mean_square_displacement_at_inverse_dephasing_rate (K Gs : ℝ) (hK : 0 < K) (hGs : 0 < Gs) :
    4 * K ^ 2 / Gs * (1 / Gs - (1 - exp ((-Gs) * (1 / Gs))) / Gs) = (2 * K / Gs) ^ 2 * exp (-1) := by
  field_simp
  ring

end SpreadingOfAnExcitonOnA
